import Mathlib

/-!
# Lifetime of a microbubble in a gas-saturated liquid

A spherical ideal-gas bubble of radius a (initially ai) dissolves in unbounded liquid saturated with that gas at ambient pressure ps. The premises are constant temperature, Young–Laplace pressure, Henry's law at the interface and quasi-steady diffusion.

Here gs is the surface tension, RT the molar gas constant times temperature, Ds the diffusion coefficient, Hs the molar solubility per pressure and r the distance from the centre. The lifetime tl, initial gas content divided by the constant outflow, is ai²(ps·ai + 2·gs)/(6·Ds·Hs·RT·gs). xs is the initial radius in units of 2·gs/ps; the auxiliary variable Cs writes the current radius in these units as (2·Cs − 1)/3.

With a uniform source producing qs moles of dissolved gas per volume and time, the distant concentration is Hs·ps + qs·ts at time ts after saturation; tl remains the lifetime without a source.
-/

open Real

namespace LifetimeOfAMicrobubbleInA

/-- The amount of ideal gas in a bubble of radius a at the Young–Laplace pressure ps + 2·gs/a equals 4πa²(ps·a + 2·gs)/(3·RT). -/
theorem gas_content_at_laplace_pressure (a ps gs RT : ℝ) (ha : 0 < a) (hps : 0 < ps) (hgs : 0 < gs) (hRT : 0 < RT) :
    (ps + 2 * gs / a) * 4 * π * a ^ 3 / (3 * RT) = 4 * π * a ^ 2 * (ps * a + 2 * gs) / (3 * RT) := by
  field_simp

/-- The derivative of the bubble's gas content with respect to its radius a is 4πa(3·ps·a + 4·gs)/(3·RT). -/
theorem gas_content_derivative_wrt_radius (a ps gs RT : ℝ) (ha : 0 < a) (hps : 0 < ps) (hgs : 0 < gs) (hRT : 0 < RT) :
    deriv (fun a ↦ (ps + 2 * gs / a) * 4 * π * a ^ 3 / (3 * RT)) a = 4 * π * a * (3 * ps * a + 4 * gs) / (3 * RT) := by
  have hder : HasDerivAt (fun a ↦ (ps + 2 * gs / a) * 4 * π * a ^ 3 / (3 * RT)) _ a :=
    ((((((hasDerivAt_const _ (2 * gs)).fun_div (hasDerivAt_id' _) (by positivity)).const_add ps).mul_const 4).mul_const π).fun_mul ((hasDerivAt_id' _).fun_pow 3)).div_const (3 * RT)
  rw [hder.deriv]
  field_simp
  ring

/-- At the interface r = a, the concentration profile Hs·ps + 2·gs·Hs/r equals the Henry concentration for the bubble pressure ps + 2·gs/a. -/
theorem profile_satisfies_henry_law_at_interface (a ps gs Hs : ℝ) (ha : 0 < a) (hps : 0 < ps) (hgs : 0 < gs) (hHs : 0 < Hs) :
    Hs * ps + 2 * gs * Hs / a = Hs * (ps + 2 * gs / a) := by
  ring

/-- For the profile Hs·ps + 2·gs·Hs/r, the outward diffusive flow through a sphere of radius r is 8π·Ds·Hs·gs, whatever the value of r. -/
theorem diffusive_outflow_independent_of_radius (r ps gs Ds Hs : ℝ) (hr : 0 < r) (hps : 0 < ps) (hgs : 0 < gs) (hDs : 0 < Ds)
    (hHs : 0 < Hs) :
    (-4) * π * r ^ 2 * Ds * deriv (fun r ↦ Hs * ps + 2 * gs * Hs / r) r = 8 * π * Ds * Hs * gs := by
  have hder : HasDerivAt (fun r ↦ Hs * ps + 2 * gs * Hs / r) _ r :=
    ((hasDerivAt_const _ (2 * gs * Hs)).fun_div (hasDerivAt_id' _) (by positivity)).const_add (Hs * ps)
  rw [hder.deriv]
  field_simp
  ring

/-- For the initial radius 2·gs·xs/ps, the lifetime expression equals the time scale (2·gs/ps)²/(3·Ds·Hs·RT) multiplied by xs²(1 + xs). -/
theorem lifetime_in_scaled_radius (ps gs Ds Hs RT xs : ℝ) (hps : 0 < ps) (hgs : 0 < gs) (hDs : 0 < Ds) (hHs : 0 < Hs)
    (hRT : 0 < RT) (hxs : 0 < xs) :
    (2 * gs * xs / ps) ^ 2 * (ps * (2 * gs * xs / ps) + 2 * gs) / (6 * Ds * Hs * RT * gs) = (2 * gs / ps) ^ 2 / (3 * Ds * Hs * RT) * xs ^ 2 * (1 + xs) := by
  field_simp
  ring

/-- The local exponent of the scaled lifetime xs²(1 + xs), that is, xs times its derivative with respect to xs divided by its value, is (2 + 3·xs)/(1 + xs). -/
theorem local_exponent_of_scaled_lifetime (xs : ℝ) (hxs : 0 < xs) :
    xs * deriv (fun xs ↦ xs ^ 2 * (1 + xs)) xs / (xs ^ 2 * (1 + xs)) = (2 + 3 * xs) / (1 + xs) := by
  have hder : HasDerivAt (fun xs ↦ xs ^ 2 * (1 + xs)) _ xs :=
    ((hasDerivAt_id' _).fun_pow 2).fun_mul ((hasDerivAt_id' _).const_add 1)
  rw [hder.deriv]
  field_simp
  ring

/-- Substituting x = (2·Cs − 1)/3 for the scaled current radius x, with Cs > 0, turns the scaled remaining lifetime x²(1 + x) into (2/27)(4·Cs³ − 3·Cs + 1). -/
theorem radius_cubic_in_triple_angle_form (Cs : ℝ) (hCs : 0 < Cs) :
    ((2 * Cs - 1) / 3) ^ 2 * (1 + (2 * Cs - 1) / 3) = 2 * (4 * Cs ^ 3 - 3 * Cs + 1) / 27 := by
  ring

/-- The scaled lifetime at the radius xs/2, divided by that at the radius xs, is (2 + xs)/(8(1 + xs)). -/
theorem lifetime_ratio_at_half_radius (xs : ℝ) (hxs : 0 < xs) :
    (xs / 2) ^ 2 * (1 + xs / 2) / (xs ^ 2 * (1 + xs)) = (2 + xs) / (8 * (1 + xs)) := by
  field_simp
  ring

/-- For the profile c = Hs·ps + 2·gs·Hs/r, the term (2·Ds/r)·∂c/∂r of the radial diffusion equation equals −4·Ds·gs·Hs/r³. -/
theorem first_derivative_diffusion_term_on_profile (r ps gs Ds Hs : ℝ) (hr : 0 < r) (hps : 0 < ps) (hgs : 0 < gs) (hDs : 0 < Ds)
    (hHs : 0 < Hs) :
    2 * Ds / r * deriv (fun r ↦ Hs * ps + 2 * gs * Hs / r) r = (-4) * Ds * gs * Hs / r ^ 3 := by
  have hder : HasDerivAt (fun r ↦ Hs * ps + 2 * gs * Hs / r) _ r :=
    ((hasDerivAt_const _ (2 * gs * Hs)).fun_div (hasDerivAt_id' _) (by positivity)).const_add (Hs * ps)
  rw [hder.deriv]
  ring

/-- With a source, the distant concentration Hs·ps + qs·ts plus the excess (2·gs·Hs − qs·ts·a)/r equals, at r = a, the Henry concentration for the bubble pressure ps + 2·gs/a. -/
theorem profile_with_source_satisfies_henry_law_at_interface (a ps gs Hs ts qs : ℝ) (ha : 0 < a) (hps : 0 < ps) (hgs : 0 < gs) (hHs : 0 < Hs)
    (hts : 0 < ts) (hqs : 0 < qs) :
    Hs * ps + qs * ts + (2 * gs * Hs - qs * ts * a) / a = Hs * (ps + 2 * gs / a) := by
  field_simp
  ring

/-- For the excess profile (2·gs·Hs − qs·ts·a)/r, the outward diffusive flow through a sphere of radius r is the source-free value 8π·Ds·Hs·gs multiplied by 1 − β(ts/tl)(a/ai), where β = qs·tl·ai/(2·gs·Hs). -/
theorem diffusive_outflow_with_source (r a ai gs Ds Hs ts tl qs : ℝ) (hr : 0 < r) (ha : 0 < a) (hai : 0 < ai) (hgs : 0 < gs)
    (hDs : 0 < Ds) (hHs : 0 < Hs) (hts : 0 < ts) (htl : 0 < tl) (hqs : 0 < qs) :
    (-4) * π * r ^ 2 * Ds * deriv (fun r ↦ (2 * gs * Hs - qs * ts * a) / r) r = 8 * π * Ds * Hs * gs * (1 - qs * tl * ai / (2 * gs * Hs) * (ts / tl) * (a / ai)) := by
  have hder : HasDerivAt (fun r ↦ (2 * gs * Hs - qs * ts * a) / r) _ r :=
    (hasDerivAt_const _ (2 * gs * Hs - qs * ts * a)).fun_div (hasDerivAt_id' _) (by positivity)
  rw [hder.deriv]
  field_simp
  ring

end LifetimeOfAMicrobubbleInA
